import Mathlib

/-!
# Interdiffusivity of dilute Ge in Si under interstitial injection

Dilute Ge in Si diffuses through self-interstitials and vacancies, with a diffusivity linear in both defect concentrations. Ce and Ve are the equilibrium concentrations of interstitials and vacancies, dI and dV the Ge diffusivity per unit concentration of each. The actual concentrations, uniform in space, are y·Ce and w·Ve. The interstitial-mediated fraction of equilibrium Ge diffusion is fr, also written f.

From time tt = 0 on, injection holds y constant. Vacancies start at equilibrium and change only by recombination with interstitials and by thermal pair generation at a constant rate. vt is the vacancy concentration at time tt divided by Ve, and th is 1/(k·Ce) with the recombination rate coefficient k. g is the steady interdiffusivity divided by its equilibrium value, reached when the vacancy ratio is 1/y.
-/

open Real

namespace InterdiffusivityOfDiluteGeInSi

/-- The Ge diffusivity divided by its equilibrium value is the sum of the interstitial ratio y and the vacancy ratio w, weighted by fr and 1 − fr. -/
theorem diffusivity_ratio_eq_weighted_defect_ratios (y dI dV Ce Ve w fr : ℝ) (hy : 0 < y) (hdI : 0 < dI) (hdV : 0 < dV) (hCe : 0 < Ce)
    (hVe : 0 < Ve) (hw : 0 < w) (efr : fr = dI * Ce / (dI * Ce + dV * Ve)) :
    (dI * y * Ce + dV * w * Ve) / (dI * Ce + dV * Ve) = fr * y + (1 - fr) * w := by
  subst efr
  field_simp
  ring

/-- The time derivative of the vacancy ratio vt = 1/y + (1 − 1/y)·exp(−y·tt/th) is −(y·vt − 1)/th, as the rate equation for recombination and thermal generation requires. -/
theorem vacancy_ratio_satisfies_rate_equation (y tt th vt : ℝ) (hy : 0 < y) (htt : 0 < tt) (hth : 0 < th)
    (evt : vt = 1 / y + (1 - 1 / y) * exp ((-y) * tt / th)) :
    deriv (fun tt ↦ 1 / y + (1 - 1 / y) * exp ((-y) * tt / th)) tt = (-(y * vt - 1)) / th := by
  subst evt
  have hder : HasDerivAt (fun tt ↦ 1 / y + (1 - 1 / y) * exp ((-y) * tt / th)) _ tt :=
    ((((hasDerivAt_id' _).const_mul (-y)).div_const th).exp.const_mul (1 - 1 / y)).const_add (1 / y)
  rw [hder.deriv]
  field_simp
  ring

/-- At time zero the expression for the vacancy ratio equals 1, its equilibrium value. -/
theorem vacancy_ratio_initially_one (y th : ℝ) (hy : 0 < y) (hth : 0 < th) :
    1 / y + (1 - 1 / y) * exp ((-y) * 0 / th) = 1 := by
  norm_num

/-- The deviation of the steady interdiffusivity ratio g = f·y + (1 − f)/y from 1 factors into (y − 1)·(f·y − (1 − f))/y. -/
theorem steady_diffusivity_ratio_sub_one_factored (f y g : ℝ) (hf : 0 < f) (hy : 0 < y) (eg : g = f * y + (1 - f) / y) :
    g - 1 = (y - 1) * (f * y - (1 - f)) / y := by
  subst eg
  field_simp
  ring

end InterdiffusivityOfDiluteGeInSi
